import Mathlib

/-!
# Gate-path conductance, capacitance and step response of an off-state FET switch

An off-state FET switch has a grounded source and equal, constant capacitances Cg from gate to source and gate to drain. A resistor Rg connects the gate to a bias supply that acts as RF ground. Gate leakage and parasitic resistance and inductance are neglected.

At angular frequency ω, let x = ωCgRg. Kirchhoff's current law gives the gate-path admittance G + jωC seen from the drain, with RgG = x²/(1 + 4x²) and C/Cg = (1 + 2x²)/(1 + 4x²).

At constant drain voltage, the gate voltage vg follows the supply voltage vb according to ts·dvg/dt + vg = vb, where ts = 2RgCg is the time constant. Here t is the time since a supply step within the off range, and voltages are measured from their initial values in units of the step. These circuit relations are taken as given.
-/

open Real

namespace GatePathConductanceCapacitanceAndStep

/-- For x > 0, the normalized gate-path conductance RgG = x²/(1 + 4x²) equals 1/4 − 1/[4(1 + 4x²)]. -/
theorem normalized_conductance_eq_quarter_sub (x : ℝ) (hx : 0 < x) :
    x ^ 2 / (1 + 4 * x ^ 2) = 1 / 4 - 1 / (4 * (1 + 4 * x ^ 2)) := by
  field_simp
  ring

/-- For x > 0, the normalized gate-path capacitance C/Cg = (1 + 2x²)/(1 + 4x²) equals 1/2 + 1/[2(1 + 4x²)]. -/
theorem normalized_capacitance_eq_half_add (x : ℝ) (hx : 0 < x) :
    (1 + 2 * x ^ 2) / (1 + 4 * x ^ 2) = 1 / 2 + 1 / (2 * (1 + 4 * x ^ 2)) := by
  field_simp
  ring

/-- For t > 0 and ts > 0, the normalized gate voltage vg = 1 − exp(−t/ts) satisfies ts·dvg/dt + vg = 1, the gate equation after a unit step of the supply. -/
theorem exponential_step_response_satisfies_gate_equation (t ts : ℝ) (ht : 0 < t) (hts : 0 < ts) :
    ts * deriv (fun t ↦ 1 - exp ((-t) / ts)) t + (1 - exp ((-t) / ts)) = 1 := by
  have hder : HasDerivAt (fun t ↦ 1 - exp ((-t) / ts)) _ t :=
    ((hasDerivAt_id' _).fun_neg.div_const ts).exp.const_sub 1
  rw [hder.deriv]
  field_simp
  ring

end GatePathConductanceCapacitanceAndStep
